import Mathlib

/-!
# Ozone decay and survival length in a hot-wall tube

Dilute ozone in O₂, initially without O atoms, crosses a hot tube in steady, isothermal, ideal-gas plug flow at speed us. It reacts by O₃+M ⇌ O₂+O+M (M any collision partner; coefficients kfs forward, kbs backward) and O+O₃ → 2O₂ (coefficient k2s). The total, O₂ and inlet ozone number densities are ns, bs and cs.

Define ep=k2s·cs/(kbs·ns·bs), ka=kfs/(kbs·bs), ℓ=us·bs/(2·k2s·(kfs/kbs)·cs), Cs=[O₃]/cs and As=[O]/(ka·cs). Distance z from the inlet is scaled as xi=z/ℓ or ss=kfs·ns·z/us. The survival length is the distance where the ozone flow has halved. The wall is inert unless ws=k_w·ℓ/us appears, k_w being ozone's first-order wall-loss coefficient.

Further, pp is pressure, pcs the pressure where ep·ln2=1, tt temperature, and ths=(E_f+E₂)/k_B. The model assumes kbs∝1/tt² and Arrhenius laws for kfs and k2s with activation energies E_f and E₂.
-/

open Real

namespace OzoneDecayAndSurvivalLengthIn

/-- The net production rate of ozone by the three reactions, multiplied by 2·ep·ℓ/(us·cs), equals −Cs + As − ep·As·Cs. -/
theorem ozone_rate_in_scaled_variables (kfs kbs k2s ns bs cs us Cs As : ℝ) (hkfs : 0 < kfs) (hkbs : 0 < kbs) (hk2s : 0 < k2s)
    (hns : 0 < ns) (hbs : 0 < bs) (hcs : 0 < cs) (hus : 0 < us) (hCs : 0 < Cs) (hAs : 0 < As) :
    2 * (k2s * cs / (kbs * ns * bs)) * (us * bs / (2 * k2s * (kfs / kbs) * cs)) / (us * cs) * ((-kfs) * ns * cs * Cs + kbs * ns * bs * (kfs / (kbs * bs)) * cs * As - k2s * (kfs / (kbs * bs)) * cs * As * cs * Cs) = (-Cs) + As - k2s * cs / (kbs * ns * bs) * As * Cs := by
  field_simp

/-- The net production rate of O atoms by the three reactions, multiplied by 2·ep·ℓ/(us·cs), equals Cs − As − ep·As·Cs. -/
theorem atom_rate_in_scaled_variables (kfs kbs k2s ns bs cs us Cs As : ℝ) (hkfs : 0 < kfs) (hkbs : 0 < kbs) (hk2s : 0 < k2s)
    (hns : 0 < ns) (hbs : 0 < bs) (hcs : 0 < cs) (hus : 0 < us) (hCs : 0 < Cs) (hAs : 0 < As) :
    2 * (k2s * cs / (kbs * ns * bs)) * (us * bs / (2 * k2s * (kfs / kbs) * cs)) / (us * cs) * (kfs * ns * cs * Cs - kbs * ns * bs * (kfs / (kbs * bs)) * cs * As - k2s * (kfs / (kbs * bs)) * cs * As * cs * Cs) = Cs - As - k2s * cs / (kbs * ns * bs) * As * Cs := by
  field_simp

/-- The length ℓ equals us/(2·ep·kfs·ns), where kfs·ns is the dissociation rate per ozone molecule. -/
theorem length_scale_in_terms_of_dissociation_rate (kfs kbs k2s ns bs cs us : ℝ) (hkfs : 0 < kfs) (hkbs : 0 < kbs) (hk2s : 0 < k2s)
    (hns : 0 < ns) (hbs : 0 < bs) (hcs : 0 < cs) (hus : 0 < us) :
    us * bs / (2 * k2s * (kfs / kbs) * cs) = us / (2 * (k2s * cs / (kbs * ns * bs)) * kfs * ns) := by
  field_simp

/-- The sum of the scaled ozone and atom rates, divided by 2·ep, is −As·Cs. This is the scaled net production rate of odd oxygen, O plus O₃. -/
theorem scaled_odd_oxygen_rate (Cs As ep : ℝ) (hCs : 0 < Cs) (hAs : 0 < As) (hep : 0 < ep) :
    ((-Cs) + As - ep * As * Cs + (Cs - As - ep * As * Cs)) / (2 * ep) = (-As) * Cs := by
  field_simp
  ring

/-- For xi > 0, the ozone profile Cs = 1/(1 + xi) satisfies dCs/dxi = −Cs², the decay law for fast equilibrium with few atoms. -/
theorem hyperbolic_profile_solves_second_order_decay (xi : ℝ) (hxi : 0 < xi) :
    deriv (fun xi ↦ 1 / (1 + xi)) xi = -(1 / (1 + xi)) ^ 2 := by
  have hder : HasDerivAt (fun xi ↦ 1 / (1 + xi)) _ xi :=
    (hasDerivAt_const _ 1).fun_div ((hasDerivAt_id' _).const_add 1) (by positivity)
  rw [hder.deriv]
  field_simp
  ring

/-- The atom density scale ka·cs times the length ℓ equals us/(2·k2s), which contains neither the inlet ozone density nor the equilibrium constant kfs/kbs. -/
theorem atom_density_scale_times_length_scale (kfs kbs k2s bs cs us : ℝ) (hkfs : 0 < kfs) (hkbs : 0 < kbs) (hk2s : 0 < k2s)
    (hbs : 0 < bs) (hcs : 0 < cs) (hus : 0 < us) :
    kfs / (kbs * bs) * cs * (us * bs / (2 * k2s * (kfs / kbs) * cs)) = us / (2 * k2s) := by
  field_simp

/-- The logarithmic derivative of (1 + pcs/pp)/pp with respect to ln pp is −(pp + 2·pcs)/(pp + pcs). The differentiated expression is the pressure dependence of the survival length for few atoms in steady state, at fixed temperature, feed and standard flow. -/
theorem pressure_exponent_of_survival_length (pp pcs : ℝ) (hpp : 0 < pp) (hpcs : 0 < pcs) :
    pp * deriv (fun pp ↦ log ((1 + pcs / pp) / pp)) pp = (-(pp + 2 * pcs)) / (pp + pcs) := by
  have hder : HasDerivAt (fun pp ↦ log ((1 + pcs / pp) / pp)) _ pp :=
    ((((hasDerivAt_const _ pcs).fun_div (hasDerivAt_id' _) (by positivity)).const_add 1).fun_div (hasDerivAt_id' _) (by positivity)).log (by positivity)
  rw [hder.deriv]
  field_simp
  ring

/-- For ss > 0, the profile Cs = (1 + ka·exp(−(1 + 1/ka)·ss))/(1 + ka) satisfies dCs/dss = −Cs + (1 − Cs)/ka. This is the ozone balance in the entrance layer, with dissociation and recombination only and Cs + ka·As = 1. -/
theorem entrance_profile_solves_dissociation_balance (ka ss : ℝ) (hka : 0 < ka) (hss : 0 < ss) :
    deriv (fun ss ↦ (1 + ka * exp ((-(1 + 1 / ka)) * ss)) / (1 + ka)) ss = (-(1 + ka * exp ((-(1 + 1 / ka)) * ss))) / (1 + ka) + (1 - (1 + ka * exp ((-(1 + 1 / ka)) * ss)) / (1 + ka)) / ka := by
  have hder : HasDerivAt (fun ss ↦ (1 + ka * exp ((-(1 + 1 / ka)) * ss)) / (1 + ka)) _ ss :=
    ((((hasDerivAt_id' _).const_mul (-(1 + 1 / ka))).exp.const_mul ka).const_add 1).div_const (1 + ka)
  rw [hder.deriv]
  field_simp
  ring

/-- For xi > 0, the profile Cs = (1 + ka)/((1 + ka)² + xi) satisfies (1 + ka)·dCs/dxi = −Cs². This is the odd-oxygen balance beyond the entrance layer, where the atoms are in equilibrium with ozone. -/
theorem reservoir_profile_solves_slowed_second_order_decay (xi ka : ℝ) (hxi : 0 < xi) (hka : 0 < ka) :
    (1 + ka) * deriv (fun xi ↦ (1 + ka) / ((1 + ka) ^ 2 + xi)) xi = -((1 + ka) / ((1 + ka) ^ 2 + xi)) ^ 2 := by
  have hder : HasDerivAt (fun xi ↦ (1 + ka) / ((1 + ka) ^ 2 + xi)) _ xi :=
    (hasDerivAt_const _ (1 + ka)).fun_div ((hasDerivAt_id' _).const_add ((1 + ka) ^ 2)) (by positivity)
  rw [hder.deriv]
  field_simp
  ring

/-- For xi > 0 and a nonzero denominator, the profile Cs = ws/((1 + ws)·exp(ws·xi) − 1) satisfies dCs/dxi = −Cs² − ws·Cs. This equation combines second-order loss in the gas with first-order loss at the wall. -/
theorem wall_loss_profile_solves_decay_equation (xi ws : ℝ) (hxi : 0 < xi) (hws : 0 < ws) (hne : (1 + ws) * exp (ws * xi) - 1 ≠ 0) :
    deriv (fun xi ↦ ws / ((1 + ws) * exp (ws * xi) - 1)) xi = (-(ws / ((1 + ws) * exp (ws * xi) - 1)) ^ 2) - ws * ws / ((1 + ws) * exp (ws * xi) - 1) := by
  have hder : HasDerivAt (fun xi ↦ ws / ((1 + ws) * exp (ws * xi) - 1)) _ xi :=
    (hasDerivAt_const _ ws).fun_div ((((hasDerivAt_id' _).const_mul ws).exp.const_mul (1 + ws)).sub_const 1) hne
  rw [hder.deriv]
  field_simp
  ring

/-- The logarithmic derivative of exp(ths/tt)/tt with respect to ln tt is −1 − ths/tt. The differentiated expression is the model's temperature dependence of ℓ at fixed pressure, feed and standard flow. -/
theorem temperature_exponent_of_length_scale (tt ths : ℝ) (htt : 0 < tt) (hths : 0 < ths) :
    tt * deriv (fun tt ↦ log (exp (ths / tt) / tt)) tt = (-1) - ths / tt := by
  have hder : HasDerivAt (fun tt ↦ log (exp (ths / tt) / tt)) _ tt :=
    (((hasDerivAt_const _ ths).fun_div (hasDerivAt_id' _) (by positivity)).exp.fun_div (hasDerivAt_id' _) (by positivity)).log (by positivity)
  rw [hder.deriv]
  field_simp
  ring

end OzoneDecayAndSurvivalLengthIn
